import Mathlib

/-!
# Straight-line fit of propagation loss in a cutback test

A cutback test measures the insertion loss of waveguides of different lengths and takes the propagation loss from the slope of a fitted line. Guided power is assumed to fall as exp(−g·z), with power attenuation coefficient g and waveguide length z; log is the natural logarithm.

Three waveguides have lengths 0, 1 and 3, counted from the shortest in a chosen unit. Their insertion losses in dB are y1, y2, y3, with mean ym. A trial line has value c0 at the shortest length and slope b in dB per unit length. Sxy is the sum of the products of each length's deviation from the mean length and its reading, and Syy is the sum of the squared deviations of the readings from ym.

For four waveguides, x1 to x4 are the lengths, xm their mean, S4 the sum of their squared deviations from xm, and p any reference length.
-/

open Real

namespace StraightLineFitOfPropagationLoss

/-- The power ratio exp(g·z), expressed in decibels, is the length z times the constant 10·g/ln 10. -/
theorem decibel_loss_of_exponential_attenuation (g z : ℝ) (hg : 0 < g) (hz : 0 < z) (hne : log 10 ≠ 0) :
    10 * log (exp (g * z)) / log 10 = 10 * g * z / log 10 := by
  simp
  ring

/-- For waveguides at lengths 0, 1 and 3, the sum of squared residuals about a trial line equals a square containing only the slope b, a part independent of the line, and a square that vanishes when the line passes through the mean reading at the mean length. -/
theorem squared_residuals_three_lengths_complete_square (y1 y2 y3 c0 b Sxy ym Syy : ℝ) (eSxy : Sxy = ((-4) * y1 - y2 + 5 * y3) / 3)
    (eym : ym = (y1 + y2 + y3) / 3)
    (eSyy : Syy = (y1 - ym) ^ 2 + (y2 - ym) ^ 2 + (y3 - ym) ^ 2) :
    (y1 - c0) ^ 2 + (y2 - c0 - b) ^ 2 + (y3 - c0 - 3 * b) ^ 2 = 14 / 3 * (b - 3 * Sxy / 14) ^ 2 + Syy - 3 * Sxy ^ 2 / 14 + 3 * (ym - c0 - 4 * b / 3) ^ 2 := by
  subst eSyy eym eSxy
  ring

/-- For four waveguides, the sum of squared deviations from the mean length equals the sum of squared distances from any reference length p, minus four times the squared distance of the mean length from p. -/
theorem length_spread_from_reference_point_four_waveguides (x1 x2 x3 x4 p xm S4 : ℝ) (exm : xm = (x1 + x2 + x3 + x4) / 4)
    (eS4 : S4 = (x1 - xm) ^ 2 + (x2 - xm) ^ 2 + (x3 - xm) ^ 2 + (x4 - xm) ^ 2) :
    S4 = (x1 - p) ^ 2 + (x2 - p) ^ 2 + (x3 - p) ^ 2 + (x4 - p) ^ 2 - 4 * (xm - p) ^ 2 := by
  subst eS4 exm
  ring

end StraightLineFitOfPropagationLoss
